import Mathlib

/-!
# Growth rates of composition waves in a hafnium silicate film

A hafnium silicate film of thickness h has uniform HfO₂ fraction c₀ inside the spinodal, constant mobility Mob, and neutral surfaces without flux. Its free energy density is f(c) + kap·|∇c|², and g = −f''(c₀) > 0. An infinitesimal composition wave with squared wavenumber p is taken to grow at the rate Mob·p·(g − 2·kap·p).

Purely vertical waves have n half-waves across the thickness, and the first of them grows only for h > h⁎ = π√(2·kap/g). Relative to the maximum rate over all p, their rate is 4s(1 − s), with s = (n·h⁎/h)². In the theorems, b is h⁎/h, y is the offset of n from h/(√2·h⁎), with n treated as continuous, m is the number of half-waves of a vertical mode, and x2 is (h/h⁎)².
-/

open Real

namespace GrowthRatesOfCompositionWavesIn

/-- The derivative of the growth rate with respect to the squared wavenumber p vanishes at p = g/(4·kap). -/
theorem growth_rate_stationary_in_squared_wavenumber (kap g Mob : ℝ) (hkap : 0 < kap) (hg : 0 < g) (hMob : 0 < Mob) :
    deriv (fun p ↦ Mob * p * (g - 2 * kap * p)) (g / (4 * kap)) = 0 := by
  have hder : HasDerivAt (fun p ↦ Mob * p * (g - 2 * kap * p)) _ (g / (4 * kap)) :=
    ((hasDerivAt_id' _).const_mul Mob).fun_mul (((hasDerivAt_id' _).const_mul (2 * kap)).const_sub g)
  rw [hder.deriv]
  field_simp
  ring

/-- At the squared wavenumber g/(4·kap), the growth rate equals Mob·g²/(8·kap). -/
theorem growth_rate_at_stationary_wavenumber (kap g Mob : ℝ) (hkap : 0 < kap) (hg : 0 < g) (hMob : 0 < Mob) :
    Mob * (g / (4 * kap)) * (g - 2 * kap * (g / (4 * kap))) = Mob * g ^ 2 / (8 * kap) := by
  field_simp
  ring

/-- The relative growth rate of vertical waves has zero derivative with respect to the offset y at y = 0. -/
theorem relative_vertical_rate_stationary_at_zero_offset (b : ℝ) (hb : 0 < b) :
    deriv (fun y ↦ 4 * (1 / √2 + b * y) ^ 2 * (1 - (1 / √2 + b * y) ^ 2)) 0 = 0 := by
  have hder : HasDerivAt (fun y ↦ 4 * (1 / √2 + b * y) ^ 2 * (1 - (1 / √2 + b * y) ^ 2)) _ 0 :=
    (((((hasDerivAt_id' _).const_mul b).const_add (1 / √2)).fun_pow 2).const_mul 4).fun_mul (((((hasDerivAt_id' _).const_mul b).const_add (1 / √2)).fun_pow 2).const_sub 1)
  rw [hder.deriv]
  simp
  ring

/-- When (h/h⁎)² = m² + (m + 1)², the product s(1 − s), and with it the growth rate, is the same for the vertical modes with m and m + 1 half-waves. -/
theorem adjacent_vertical_modes_equal_rate (m x2 : ℝ) (hm : 0 < m) (ex2 : x2 = m ^ 2 + (m + 1) ^ 2) :
    m ^ 2 / x2 * (1 - m ^ 2 / x2) = (m + 1) ^ 2 / x2 * (1 - (m + 1) ^ 2 / x2) := by
  subst ex2
  field_simp
  ring

end GrowthRatesOfCompositionWavesIn
